import Mathlib

/-!
# Exchange in the uniform electron gas: a Bessel identity, the exchange energy and the Fermi-surface interaction

Consider a uniform electron gas at zero temperature, in Hartree atomic units. Each spin fills a Fermi sphere of radius kk, with density n = kk³/(6π²). Its exchange energy per volume is −(18πn²/kk²)∫₀^∞ j₁(x)²/x dx, where x is kk times the separation of two electrons. This expression and the integral's value 1/4 are taken as given. The spherical Bessel functions are j₀(x) = sin x/x and j₁(x) = sin x/x² − cos x/x.

For two wavevectors on the Fermi surface at angle θ, let y = 1 − cos θ, so their squared difference is Q² = 2·kk²·y. Their interaction is V = 4π/(Q² + lam²), the Coulomb interaction regularised by the inverse length lam. The equal-spin exchange kernel is minus the angular average of y·V.
-/

open Real

namespace ExchangeInTheUniformElectronGas

/-- For x > 0, the derivative of j₀(x)² + j₁(x)² with respect to x is −4·j₁(x)²/x. -/
theorem deriv_spherical_bessel_sum_of_squares (x : ℝ) (hx : 0 < x) :
    deriv (fun x ↦ (sin x / x) ^ 2 + (sin x / x ^ 2 - cos x / x) ^ 2) x = (-4) * (sin x / x ^ 2 - cos x / x) ^ 2 / x := by
  have hder : HasDerivAt (fun x ↦ (sin x / x) ^ 2 + (sin x / x ^ 2 - cos x / x) ^ 2) _ x :=
    (((hasDerivAt_id' _).sin.fun_div (hasDerivAt_id' _) (by positivity)).fun_pow 2).fun_add ((((hasDerivAt_id' _).sin.fun_div ((hasDerivAt_id' _).fun_pow 2) (by positivity)).fun_sub ((hasDerivAt_id' _).cos.fun_div (hasDerivAt_id' _) (by positivity))).fun_pow 2)
  rw [hder.deriv]
  grind

/-- With the spin density n = kk³/(6π²) and the value 1/4 inserted for the Bessel integral, the exchange energy per volume of one spin, −(18πn²/kk²)·(1/4), equals −kk⁴/(8π³). -/
theorem exchange_energy_density_of_one_spin_in_fermi_radius (kk : ℝ) (hkk : 0 < kk) :
    (-18) * π * (kk ^ 3 / (6 * π ^ 2)) ^ 2 / kk ^ 2 / 4 = (-kk ^ 4) / (8 * π ^ 3) := by
  field_simp
  ring

/-- For positive y = 1 − cos θ, kk and lam, the regularised interaction V = 4π/(2·kk²·y + lam²) on the Fermi surface satisfies y·V = (4π − lam²·V)/(2·kk²). -/
theorem fermi_surface_interaction_times_one_sub_cos (y kk lam : ℝ) (hy : 0 < y) (hkk : 0 < kk) (hlam : 0 < lam) :
    y * 4 * π / (2 * kk ^ 2 * y + lam ^ 2) = (4 * π - lam ^ 2 * 4 * π / (2 * kk ^ 2 * y + lam ^ 2)) / (2 * kk ^ 2) := by
  field_simp
  ring

end ExchangeInTheUniformElectronGas
